import Mathlib

/-!
# Local energy of a Jastrow trial function for a two-electron quantum dot

Two electrons in a spin singlet move in a planar parabolic well. In effective atomic units with ħω = 1, H = −¼∇_S² + S² − ∇_r² + r²/4 + 1/r, where S is the centre-of-mass position and r > 0 the distance between the electrons. The trial function is Ψ = exp(−S² + u), with u = r/(1+r) − r²/4 + p1·f₁ + p2·f₂, f₁ = ln(1+r) − r/(1+r), f₂ = r²/4 and real Jastrow parameters p1, p2.

The symbol up is du/dr, EL is the local energy HΨ/Ψ, L1 = ∂EL/∂p1 and L2 = ∂EL/∂p2. The symbol etap is dη/dr, where η = (p1 − 1)·f₁ + p2·f₂ is ln Ψ minus its value at (p1, p2) = (1, 0). The explicit formulas for these five quantities are taken as given; the theorems are algebraic identities between them.
-/

open Real

namespace LocalEnergyOfAJastrowTrial

/-- At p1 = 1 and p2 = 0, the expression for the local energy equals 3 at every electron distance r > 0. -/
theorem local_energy_eq_three_at_p1_one_p2_zero (r : ℝ) (hr : 0 < r) :
    2 - 0 + 2 * (1 - 1) / (1 + r) ^ 3 + (2 + r) / (1 + r) ^ 2 + r ^ 2 / 4 - ((1 + 1 * r) / (1 + r) ^ 2 - (1 - 0) * r / 2) ^ 2 = 3 := by
  field_simp
  ring

/-- For any parameters p1, p2 and every distance r > 0, the local energy minus the terms (p1 − 1)·∂EL/∂p1, p2·∂EL/∂p2 and (dη/dr)² equals 3, its value at (p1, p2) = (1, 0). -/
theorem local_energy_minus_linear_and_quadratic_terms_eq_three (r p1 p2 up EL L1 L2 etap : ℝ) (hr : 0 < r)
    (eup : up = (1 + p1 * r) / (1 + r) ^ 2 - (1 - p2) * r / 2)
    (eEL : EL = 2 - p2 + 2 * (1 - p1) / (1 + r) ^ 3 + (2 + r) / (1 + r) ^ 2 + r ^ 2 / 4 - up ^ 2)
    (eL1 : L1 = (-2) / (1 + r) ^ 3 - 2 * r * up / (1 + r) ^ 2) (eL2 : L2 = (-1) - r * up)
    (eetap : etap = (p1 - 1) * r / (1 + r) ^ 2 + p2 * r / 2) :
    EL - (p1 - 1) * L1 - p2 * L2 - etap ^ 2 = 3 := by
  subst eetap eL2 eL1 eEL eup
  field_simp
  ring

end LocalEnergyOfAJastrowTrial
